import Mathlib

/-!
# Rate equations of the chloride corrosion chain on an aluminium line

An AlCl₃ residue corrodes an aluminium line in humid air. Each chlorine atom is bound in salt, free as acid, or permanently escaped. Three constant first-order rate constants govern the transitions: a (hydrolysis, which frees a bound atom), b (attack on the metal, which binds a free atom again) and g (escape of a free atom). Initially all chlorine is bound.

With S and A the bound and free fractions and t the time, dS/dt = −aS + bA and dA/dt = aS − (b + g)A. Solutions proportional to exp(−λt) require the characteristic equation λ² − (a + b + g)λ + ag = 0.

In an enclosure from which no acid escapes, g = 0. There Ac denotes the fraction of the chlorine that is free as acid at time t, and 1 − Ac is the bound fraction.
-/

open Real

namespace RateEquationsOfTheChlorideCorrosion

/-- For positive rate constants, the discriminant (a + b + g)² − 4ag of the characteristic equation equals (a − g)² + b² + 2b(a + g). -/
theorem characteristic_equation_discriminant_identity (a b g : ℝ) (ha : 0 < a) (hb : 0 < b) (hg : 0 < g) :
    (a + b + g) ^ 2 - 4 * a * g = (a - g) ^ 2 + b ^ 2 + 2 * b * (a + g) := by
  ring

/-- For positive a, b and t, the acid fraction Ac = [a/(a + b)]·(1 − exp(−(a + b)t)) satisfies the rate equation without escape: its time derivative equals the gain by hydrolysis, a(1 − Ac), minus the loss by attack on the metal, b·Ac. -/
theorem enclosure_acid_fraction_satisfies_rate_equation (t a b Ac : ℝ) (ht : 0 < t) (ha : 0 < a) (hb : 0 < b)
    (eAc : Ac = a / (a + b) * (1 - exp ((-(a + b)) * t))) :
    deriv (fun t ↦ a / (a + b) * (1 - exp ((-(a + b)) * t))) t = a * (1 - Ac) - b * Ac := by
  subst eAc
  have hder : HasDerivAt (fun t ↦ a / (a + b) * (1 - exp ((-(a + b)) * t))) _ t :=
    (((hasDerivAt_id' _).const_mul (-(a + b))).exp.const_sub 1).const_mul (a / (a + b))
  rw [hder.deriv]
  field_simp
  ring

end RateEquationsOfTheChlorideCorrosion
